import Mathlib

/-!
# Write disturb and dissipation in V/2 and V/3 biasing of a crosspoint array

In an n×n crosspoint array with resistance-free lines, each cell carries its word-line potential minus its bit-line potential. The selected word and bit lines have potentials w1 = V and b1 = 0; wi and bj belong to unselected word and bit lines. The 2(n−1) unselected cells on a selected line are called half-selected. The V/2 scheme holds all unselected lines at V/2. The V/3 scheme holds unselected word lines at V/3 and unselected bit lines at 2V/3.

Voltages are steady, every cell has ohmic conductance G, and powers are in units of GV². With unselected word lines at xV and unselected bit lines at yV, the unselected cells dissipate P(x,y) = (n−1)(1−y)² + (n−1)x² + (n−1)²(x−y)². For any biasing, their dissipation is at least the floor (n−1)²/(2n−1), a Cauchy–Schwarz bound not proved here. The theorems treat n as a positive real number.
-/

open Real

namespace WriteDisturbAndDissipationInV

/-- The voltages of the half-selected cells (1,j) and (i,1), minus the voltage of cell (i,j), add up to the voltage w1 − b1 of the selected cell, whatever the unselected potentials wi and bj are. -/
theorem three_unselected_voltages_combine_to_write_voltage (w1 wi b1 bj : ℝ) :
    w1 - bj + (wi - b1) - (wi - bj) = w1 - b1 := by
  ring

/-- With y fixed at n/(2n−1), the derivative of the dissipation P(x,y) with respect to x vanishes at x = (n−1)/(2n−1). The equation is written with 1 added to both sides. -/
theorem dissipation_stationary_in_word_line_potential (n : ℝ) (hn : 0 < n) (hne : 2 * n - 1 ≠ 0) :
    deriv (fun x ↦ (n - 1) * (1 - n / (2 * n - 1)) ^ 2 + (n - 1) * x ^ 2 + (n - 1) ^ 2 * (x - n / (2 * n - 1)) ^ 2) ((n - 1) / (2 * n - 1)) + 1 = 1 := by
  have hder : HasDerivAt (fun x ↦ (n - 1) * (1 - n / (2 * n - 1)) ^ 2 + (n - 1) * x ^ 2 + (n - 1) ^ 2 * (x - n / (2 * n - 1)) ^ 2) _ ((n - 1) / (2 * n - 1)) :=
    ((((hasDerivAt_id' _).fun_pow 2).const_mul (n - 1)).const_add ((n - 1) * (1 - n / (2 * n - 1)) ^ 2)).fun_add ((((hasDerivAt_id' _).sub_const (n / (2 * n - 1))).fun_pow 2).const_mul ((n - 1) ^ 2))
  rw [hder.deriv]
  ring

/-- With x fixed at (n−1)/(2n−1), the derivative of the dissipation P(x,y) with respect to y vanishes at y = n/(2n−1). The equation is written with 1 added to both sides. -/
theorem dissipation_stationary_in_bit_line_potential (n : ℝ) (hn : 0 < n) (hne : 2 * n - 1 ≠ 0) :
    deriv (fun y ↦ (n - 1) * (1 - y) ^ 2 + (n - 1) * ((n - 1) / (2 * n - 1)) ^ 2 + (n - 1) ^ 2 * ((n - 1) / (2 * n - 1) - y) ^ 2) (n / (2 * n - 1)) + 1 = 1 := by
  have hder : HasDerivAt (fun y ↦ (n - 1) * (1 - y) ^ 2 + (n - 1) * ((n - 1) / (2 * n - 1)) ^ 2 + (n - 1) ^ 2 * ((n - 1) / (2 * n - 1) - y) ^ 2) _ (n / (2 * n - 1)) :=
    (((((hasDerivAt_id' _).const_sub 1).fun_pow 2).const_mul (n - 1)).add_const ((n - 1) * ((n - 1) / (2 * n - 1)) ^ 2)).fun_add ((((hasDerivAt_id' _).const_sub ((n - 1) / (2 * n - 1))).fun_pow 2).const_mul ((n - 1) ^ 2))
  rw [hder.deriv]
  grind

/-- At x = (n−1)/(2n−1) and y = n/(2n−1), the dissipation P(x,y) in the unselected cells equals the floor (n−1)²/(2n−1). -/
theorem dissipation_at_stationary_bias_equals_floor (n : ℝ) (hn : 0 < n) (hne : 2 * n - 1 ≠ 0) :
    (n - 1) * (1 - n / (2 * n - 1)) ^ 2 + (n - 1) * ((n - 1) / (2 * n - 1)) ^ 2 + (n - 1) ^ 2 * ((n - 1) / (2 * n - 1) - n / (2 * n - 1)) ^ 2 = (n - 1) ^ 2 / (2 * n - 1) := by
  grind

/-- The power 2(n−1)/9, obtained by counting only the half-selected cells in the V/3 scheme, divided by the floor (n−1)²/(2n−1) equals 4/9 + 2/(9(n−1)). -/
theorem v_third_half_selected_power_over_floor (n : ℝ) (hn : 0 < n) (hne : (n - 1) ^ 2 / (2 * n - 1) ≠ 0) (hne1 : 2 * n - 1 ≠ 0)
    (hne2 : 9 * (n - 1) ≠ 0) :
    2 * (n - 1) / 9 / ((n - 1) ^ 2 / (2 * n - 1)) = 4 / 9 + 2 / (9 * (n - 1)) := by
  grind

/-- The 2(n−1) half-selected cells and the (n−1)² cells on neither selected line add up to n²−1 unselected cells. -/
theorem unselected_cell_count (n : ℝ) (hn : 0 < n) :
    2 * (n - 1) + (n - 1) ^ 2 = n ^ 2 - 1 := by
  ring

/-- In the V/3 scheme, potential times supplied current, summed over the selected word line, the unselected word lines and the unselected bit lines, minus the selected cell's power 1, equals (n²−1)/9, the dissipation in the unselected cells. -/
theorem v_third_supplied_power_minus_selected_cell (n : ℝ) (hn : 0 < n) :
    (n + 2) / 3 + (n - 1) * (1 / 3) * (1 / 3 - (n - 1) / 3) + (n - 1) * (2 / 3) * ((n - 1) / 3 - 1 / 3) - 1 = (n ^ 2 - 1) / 9 := by
  ring

/-- The dissipation in the unselected cells is (n²−1)/9 in the V/3 scheme and (n−1)/2 in the V/2 scheme. For n ≠ 1, the ratio of the first to the second is 2(n+1)/9. -/
theorem v_third_over_v_half_power_ratio (n : ℝ) (hn : 0 < n) (hne : (n - 1) / 2 ≠ 0) :
    (n ^ 2 - 1) / 9 / ((n - 1) / 2) = 2 * (n + 1) / 9 := by
  grind

/-- In the V/3 scheme with n ≠ 1, the dissipation (n²−1)/9 in all unselected cells is (n+1)/2 times the dissipation 2(n−1)/9 in the half-selected cells alone. -/
theorem v_third_unselected_over_half_selected_power_ratio (n : ℝ) (hn : 0 < n) (hne : 2 * (n - 1) / 9 ≠ 0) :
    (n ^ 2 - 1) / 9 / (2 * (n - 1) / 9) = (n + 1) / 2 := by
  grind

end WriteDisturbAndDissipationInV
